import Mathlib

/-!
# Cold sodium pair near a laser-induced crossing: phase between the passages and mixing angle

Two sodium atoms collide in a laser field. The ground channel and the laser-dressed excited channel have linear repulsive potentials that cross, with constant coupling ħΩ/2 (Ω: Rabi frequency; rotating-wave approximation, no spontaneous emission). In the momentum representation, the channel amplitudes b obey i db/ds = [½(s² − η)σz + gσx]b.

Here s (sp in the theorems) is the radial momentum rescaled to a dimensionless time. The parameter η (et) is the collision energy measured from the crossing, in units of the model's energy scale. The dimensionless coupling is g = Ωτ/2 (gg), with τ the model's time scale.

The diabatic levels accumulate the relative phase Φ(s) = s³/3 − ηs and, for η > 0, cross at s = ±√η. At η = 0 they only touch (level glancing), and the mixing angle θ of the adiabatic states satisfies tan θ = 2g/s².
-/

open Real

namespace ColdSodiumPairNearALaser

/-- For η > 0, the values of the phase Φ(s) = s³/3 − ηs at the two crossings differ by Φ(−√η) − Φ(√η) = (4/3)(√η)³. -/
theorem phase_difference_between_crossings (et : ℝ) (het : 0 < et) :
    (-√et) ^ 3 / 3 - et * (-√et) - ((√et) ^ 3 / 3 - et * √et) = 4 * (√et) ^ 3 / 3 := by
  field_simp
  rw [Real.sq_sqrt (by positivity)]
  ring

/-- For g > 0 and s > 0, the mixing angle at level glancing, θ = arctan(2g/s²), has the derivative dθ/ds = −4gs/(s⁴ + 4g²). -/
theorem mixing_angle_derivative_at_level_glancing (gg sp : ℝ) (hgg : 0 < gg) (hsp : 0 < sp) :
    deriv (fun sp ↦ arctan (2 * gg / sp ^ 2)) sp = (-4) * gg * sp / (sp ^ 4 + 4 * gg ^ 2) := by
  have hder : HasDerivAt (fun sp ↦ arctan (2 * gg / sp ^ 2)) _ sp :=
    ((hasDerivAt_const _ (2 * gg)).fun_div ((hasDerivAt_id' _).fun_pow 2) (by positivity)).arctan
  rw [hder.deriv]
  field_simp
  ring

end ColdSodiumPairNearALaser
